import Mathlib

/-!
# Electrons and charge balance in donor-doped oxides with cation vacancies

In a donor-doped oxide, cation vacancies compensate singly charged donors of concentration Ds. The cation has valence zs and its vacancy has charge −zs, so the vacancy concentration is Ds/zs when electrons are neglected in the charge balance. Vacancy formation consumes zs electrons and zs/4 oxygen molecules. With electron concentration n and oxygen partial pressure ps, its equilibrium constant is Ks = (Ds/zs)/(n^zs · ps^(zs/4)), at fixed oxide activity. Ds, Ks and ps are numerical values in consistent units, and log is the natural logarithm.

The example is niobium-doped barium titanate, BaTi_{1−5xs/4}Nb_{xs}O₃, where xs is the fraction of Ti sites occupied by Nb. The ions are Ba²⁺, Ti⁴⁺, Nb⁵⁺ and O²⁻.
-/

open Real

namespace ElectronsAndChargeBalanceInDonor

/-- The electron concentration n with log n = (log Ds − log zs − log Ks)/zs − (log ps)/4 satisfies the logarithmic form of the mass-action law for a vacancy concentration Ds/zs. -/
theorem quarter_power_law_satisfies_mass_action (Ds Ks ps zs : ℝ) (hDs : 0 < Ds) (hKs : 0 < Ks) (hps : 0 < ps) (hzs : 0 < zs) :
    log zs + log Ks + zs * ((log Ds - log zs - log Ks) / zs - log ps / 4) + zs * log ps / 4 = log Ds := by
  field_simp
  ring

/-- In BaTi_{1−5xs/4}Nb_{xs}O₃ the cation charges per formula unit add up to 6, which balances the three oxide ions. -/
theorem cation_charge_of_nb_doped_batio3_eq_six (xs : ℝ) (hxs : 0 < xs) :
    2 + 4 * (1 - 5 * xs / 4) + 5 * xs = 6 := by
  ring

end ElectronsAndChargeBalanceInDonor
